import Mathlib

/-!
# Field and energy density of a ferroelectric with a cubic dielectric response

A single-domain ferroelectric has a local dielectric response without gradient energy. Its polarisation along the polar axis is P, and the electric field belonging to P is EP = −aP + bP³, with constant coefficients a > 0 and b > 0. The energy density fP = −aP²/2 + bP⁴/4 is zero at zero polarisation, and its derivative with respect to P is the field EP. Its minimum, −a²/(4b), lies at the spontaneous polarisation √(a/b), where the field vanishes. Q is a second value of the polarisation, with the field −aQ + bQ³. Both P and Q are taken as positive.
-/

open Real

namespace FieldAndEnergyDensityOfA

/-- The energy density at polarisation P, measured from its minimum −a²/(4b), equals the square of the field divided by 4bP². -/
theorem energy_above_minimum_eq_field_sq_div (a b P EP fP : ℝ) (ha : 0 < a) (hb : 0 < b) (hP : 0 < P)
    (eEP : EP = (-a) * P + b * P ^ 3) (efP : fP = (-a) * P ^ 2 / 2 + b * P ^ 4 / 4) :
    fP + a ^ 2 / (4 * b) = EP ^ 2 / (4 * b * P ^ 2) := by
  subst efP eEP
  field_simp
  ring

/-- The difference between the fields at the polarisations P and Q equals P − Q times b(P² + PQ + Q²) − a. -/
theorem field_difference_factorization (a b P Q EP : ℝ) (ha : 0 < a) (hb : 0 < b) (hP : 0 < P) (hQ : 0 < Q)
    (eEP : EP = (-a) * P + b * P ^ 3) :
    EP - ((-a) * Q + b * Q ^ 3) = (P - Q) * (b * (P ^ 2 + P * Q + Q ^ 2) - a) := by
  subst eEP
  ring

end FieldAndEnergyDensityOfA
